import Mathlib

/-!
# Silicidation of a silicon wire and sphere under diffusion control

A silicon wire or sphere of initial radius r₀ reacts with surrounding metal, which diffuses through a growing silicide shell to the core of radius r. Diffusion is quasi-steady, the interface reaction is instantaneous, and the silicide has the volume of the silicon consumed. The core then shrinks with time t as −dr/dt = K/(2L), where K is the planar parabolic growth constant (thickness² = Kt). With σ = r/r₀, the length L equals r₀σ ln(1/σ) for the wire and r₀σ(1 − σ) for the sphere. The full-silicidation times are r₀²/(2K) and r₀²/(3K), and the fractions of them still remaining are σ²(1 − 2 ln σ) and 3σ²(1 − 2σ/3), respectively.

In the theorems, u is the wire's relative core radius r/r₀, y = 1 − r/r₀ is the sphere's relative reacted depth, and log is the natural logarithm.
-/

open Real

namespace SilicidationOfASiliconWireAnd

/-- For u > 0, the wire's remaining time in units of r₀²/K, u²(1 − 2 ln u)/2, has derivative −2u ln u with respect to the relative core radius u. This is 2L/r₀ for the wire. -/
theorem wire_remaining_time_derivative (u : ℝ) (hu : 0 < u) :
    deriv (fun u ↦ u ^ 2 * (1 - 2 * log u) / 2) u = (-2) * u * log u := by
  have hder : HasDerivAt (fun u ↦ u ^ 2 * (1 - 2 * log u) / 2) _ u :=
    (((hasDerivAt_id' _).fun_pow 2).fun_mul ((((hasDerivAt_id' _).log (by positivity)).const_mul 2).const_sub 1)).div_const 2
  rw [hder.deriv]
  field_simp
  ring

/-- At relative reacted depth y > 0, the sphere's elapsed time in units of r₀²/K, one third of one minus the remaining fraction, equals y²(1 − 2y/3): the planar value y² times the factor 1 − 2y/3. -/
theorem sphere_elapsed_time_in_terms_of_reacted_depth (y : ℝ) (hy : 0 < y) :
    (1 - 3 * (1 - y) ^ 2 * (1 - 2 * (1 - y) / 3)) / 3 = y ^ 2 * (1 - 2 * y / 3) := by
  ring

end SilicidationOfASiliconWireAnd
